import Mathlib

/-!
# Bounds on the first correction to qubit dephasing by thermal photons

A qubit couples to a resonator through ħχ a†a σ_z. The resonator starts in thermal equilibrium, uncorrelated with the qubit, and loses energy at the rate κ to a memoryless thermal bath. The symbol n is its mean thermal photon number, taken to be positive. Solving the Lindblad equation and expanding in x = 2χ/κ gives the long-time dephasing rate

Γ = (4χ² n(n+1)/κ) · {1 − [1 + 5n(n+1)] x² + O(x⁴)}.

This expansion is a premise and is not proved here. The quantity 1 + 5n(n+1) is the coefficient of −x² in the braces. The two algebraic identities below place it between (2n+1)² and (5/4)(2n+1)², so the x² correction is small when 2|χ|(2n+1) ≪ κ.
-/

open Real

namespace BoundsOnTheFirstCorrectionTo

/-- For a mean photon number n > 0, the coefficient 1 + 5n(n+1) exceeds (2n+1)² by exactly n(n+1). -/
theorem correction_coefficient_excess_over_lower_bound (n : ℝ) (hn : 0 < n) :
    1 + 5 * n * (n + 1) - (2 * n + 1) ^ 2 = n * (n + 1) := by
  ring

/-- For a mean photon number n > 0, the coefficient 1 + 5n(n+1) lies exactly 1/4 below (5/4)(2n+1)². -/
theorem correction_coefficient_one_quarter_below_upper_bound (n : ℝ) (hn : 0 < n) :
    5 * (2 * n + 1) ^ 2 / 4 - (1 + 5 * n * (n + 1)) = 1 / 4 := by
  ring

end BoundsOnTheFirstCorrectionTo
